import Mathlib

/-!
# Zero-reflection film on an absorbing substrate: sensitivity to the substrate index

A lossless film on an absorbing substrate is designed for zero reflectance at normal incidence. The ambient medium has real refractive index b, and the substrate has complex index a − iq, where a is its real index and q its extinction coefficient. The premise is the design formula for the square of the film's refractive index, b(a + q²/(a − b)), with a ≠ b. In the second theorem this square is called Qs. Derivatives are taken with respect to a, with b and q held fixed.
-/

open Real

namespace ZeroReflectionFilmOnAnAbsorbing

/-- The derivative of the required squared film index with respect to the real substrate index a is b(1 − q²/(a − b)²). -/
theorem deriv_sq_film_index_wrt_substrate_index (b q a : ℝ) (hb : 0 < b) (hq : 0 < q) (ha : 0 < a) (hne : a - b ≠ 0)
    (hne1 : (a - b) ^ 2 ≠ 0) :
    deriv (fun a ↦ b * (a + q ^ 2 / (a - b))) a = b * (1 - q ^ 2 / (a - b) ^ 2) := by
  have hder : HasDerivAt (fun a ↦ b * (a + q ^ 2 / (a - b))) _ a :=
    ((hasDerivAt_id' _).fun_add ((hasDerivAt_const _ (q ^ 2)).fun_div ((hasDerivAt_id' _).sub_const b) hne)).const_mul b
  rw [hder.deriv]
  ring

/-- The relative change of the required film index per relative change of the real substrate index, written as a/(2Qs) times the derivative of the squared film index, equals a((a − b)² − q²) / (2(a − b)(a(a − b) + q²)). -/
theorem relative_sensitivity_film_index_to_substrate_index (b q a Qs : ℝ) (hb : 0 < b) (hq : 0 < q) (ha : 0 < a) (hne : a - b ≠ 0)
    (hne1 : 2 * Qs ≠ 0) (hne2 : 2 * (a - b) * (a * (a - b) + q ^ 2) ≠ 0)
    (eQs : Qs = b * (a + q ^ 2 / (a - b))) :
    a * deriv (fun a ↦ b * (a + q ^ 2 / (a - b))) a / (2 * Qs) = a * ((a - b) ^ 2 - q ^ 2) / (2 * (a - b) * (a * (a - b) + q ^ 2)) := by
  subst eQs
  have hder : HasDerivAt (fun a ↦ b * (a + q ^ 2 / (a - b))) _ a :=
    ((hasDerivAt_id' _).fun_add ((hasDerivAt_const _ (q ^ 2)).fun_div ((hasDerivAt_id' _).sub_const b) hne)).const_mul b
  rw [hder.deriv]
  field_simp
  ring

end ZeroReflectionFilmOnAnAbsorbing
